import Mathlib

/-!
# Freezing of an undercooled molten film without heat loss

A molten film of thickness dd starts to crystallise at the uniform temperature Tst, which lies dt below the melting temperature Tmel. Pressure is constant, no heat leaves the film, its temperature stays uniform, and liquid and crystal have equal densities. A plane front crosses the film at mob times the current undercooling.

Lat is the latent heat per volume at Tmel. cl and cs are the constant heat capacities per volume of liquid and crystal; where cs does not appear, cl holds for both. x is the frozen fraction, and Xt is its value at time t after the start. Ln is the latent heat per volume at the starting temperature, and ff is the frozen fraction when the film reaches Tmel.
-/

open Real

namespace FreezingOfAnUndercooledMoltenFilm

/-- The derivative of the film's entropy per volume with respect to the frozen fraction x is the latent heat times the difference between the reciprocals of the current temperature Tst + x·Lat/cl and the melting temperature. -/
theorem deriv_entropy_wrt_frozen_fraction (cl Lat Tmel Tst x : ℝ) (hcl : 0 < cl) (hLat : 0 < Lat) (hTmel : 0 < Tmel)
    (hTst : 0 < Tst) (hx : 0 < x) :
    deriv (fun x ↦ cl * log ((Tst + x * Lat / cl) / Tmel) - x * Lat / Tmel) x = Lat * (1 / (Tst + x * Lat / cl) - 1 / Tmel) := by
  have hder : HasDerivAt (fun x ↦ cl * log ((Tst + x * Lat / cl) / Tmel) - x * Lat / Tmel) _ x :=
    (((((((hasDerivAt_id' _).mul_const Lat).div_const cl).const_add Tst).div_const Tmel).log (by positivity)).const_mul cl).fun_sub (((hasDerivAt_id' _).mul_const Lat).div_const Tmel)
  rw [hder.deriv]
  field_simp

/-- The exponential expression for the frozen fraction satisfies the front law: its time derivative is mob/dd times the remaining undercooling dt − Xt·Lat/cl. -/
theorem exponential_frozen_fraction_satisfies_front_law (cl Lat dt dd mob t Xt : ℝ) (hcl : 0 < cl) (hLat : 0 < Lat) (hdt : 0 < dt) (hdd : 0 < dd)
    (hmob : 0 < mob) (ht : 0 < t)
    (eXt : Xt = cl * dt / Lat * (1 - exp ((-t) * mob * Lat / (cl * dd)))) :
    deriv (fun t ↦ cl * dt / Lat * (1 - exp ((-t) * mob * Lat / (cl * dd)))) t = mob / dd * (dt - Xt * Lat / cl) := by
  subst eXt
  have hder : HasDerivAt (fun t ↦ cl * dt / Lat * (1 - exp ((-t) * mob * Lat / (cl * dd)))) _ t :=
    (((((hasDerivAt_id' _).fun_neg.mul_const mob).mul_const Lat).div_const (cl * dd)).exp.const_sub 1).const_mul (cl * dt / Lat)
  rw [hder.deriv]
  field_simp
  ring

/-- For the frozen fraction ff = cl·dt/Lat, the heat released by freezing this fraction at the starting temperature equals the heat that warms the mixture of liquid and crystal to the melting temperature. -/
theorem latent_heat_at_start_eq_heat_to_warm_mixture (cl cs Lat dt Ln ff : ℝ) (hcl : 0 < cl) (hcs : 0 < cs) (hLat : 0 < Lat) (hdt : 0 < dt)
    (eLn : Ln = Lat - (cl - cs) * dt) (eff : ff = cl * dt / Lat) :
    ff * Ln = ((1 - ff) * cl + ff * cs) * dt := by
  subst eff eLn
  field_simp
  ring

end FreezingOfAnUndercooledMoltenFilm
